import Mathlib

/-!
# A solute in a dielectric continuum with dissolved salt

A solute occupies a cavity in a linearly responding liquid of bulk permittivity eb (Gaussian units). A weight ss admits liquid locally, giving the permittivity ε = 1 + (eb − 1)·ss. Dissolved ions form an ideal mixture at thermal energy kT; to second order, density deviations δNᵢ from cᵢ·ss cost kT·Σ δNᵢ²/(2cᵢ·ss) per volume. For a 2:1 salt, divalent cations have bulk concentration cᵢ = cb and monovalent anions 2·cb. At ionic charge density sg, the cation deviation is written sg/3 + y, with offset y, so the anion deviation is 2(sg/3 + y) − sg.

For a spherical solute of charge q inside a sharp cavity of radius a, with inverse Debye length kap, the electrostatic solvation free energy is taken as G = −q²(1 − 1/eb)/(2a) − q²·kap/(2·eb·(1 + kap·a)). For a smooth spherical wall without salt, the solvation integrand contains the screening factor 1 − 1/ε.
-/

open Real

namespace ASoluteInADielectricContinuum

/-- For a 2:1 salt with positive charge density sg and positive offset y, the second-order ionic free energy per volume equals sg²/(2C), with C = 6·cb·ss/kT, plus the excess 3·kT·y²/(2·ss·cb). -/
theorem two_to_one_salt_quadratic_cost_decomposition (y sg cb ss kT : ℝ) (hy : 0 < y) (hsg : 0 < sg) (hcb : 0 < cb) (hss : 0 < ss)
    (hkT : 0 < kT) :
    kT / (2 * ss) * ((sg / 3 + y) ^ 2 / cb + (2 * (sg / 3 + y) - sg) ^ 2 / (2 * cb)) = sg ^ 2 / (2 * (6 * cb * ss / kT)) + 3 * kT * y ^ 2 / (2 * ss * cb) := by
  field_simp
  ring

/-- For positive q, a, kap and eb, the derivative of the sharp-cavity solvation free energy G with respect to the radius a is the dielectric term q²(1 − 1/eb)/(2a²) plus the salt term q²·kap²/(2·eb·(1 + kap·a)²). -/
theorem solvation_free_energy_derivative_in_cavity_radius (q a kap eb : ℝ) (hq : 0 < q) (ha : 0 < a) (hkap : 0 < kap) (heb : 0 < eb) :
    deriv (fun a ↦ (-q ^ 2) / (2 * a) * (1 - 1 / eb) - q ^ 2 * kap / (2 * eb * (1 + kap * a))) a = q ^ 2 / (2 * a ^ 2) * (1 - 1 / eb) + q ^ 2 * kap ^ 2 / (2 * eb * (1 + kap * a) ^ 2) := by
  have hder : HasDerivAt (fun a ↦ (-q ^ 2) / (2 * a) * (1 - 1 / eb) - q ^ 2 * kap / (2 * eb * (1 + kap * a))) _ a :=
    (((hasDerivAt_const _ (-q ^ 2)).fun_div ((hasDerivAt_id' _).const_mul 2) (by positivity)).mul_const (1 - 1 / eb)).fun_sub ((hasDerivAt_const _ (q ^ 2 * kap)).fun_div ((((hasDerivAt_id' _).const_mul kap).const_add 1).const_mul (2 * eb)) (by positivity))
  rw [hder.deriv]
  field_simp
  ring

/-- At the weight ss = 1/(eb + 1), where the local permittivity is ε = 1 + (eb − 1)/(eb + 1), the screening factor 1 − 1/ε equals half its bulk value 1 − 1/eb. -/
theorem screening_factor_half_bulk_value_at_weight_inv_eb_add_one (eb : ℝ) (heb : 0 < eb) (hne : 1 + (eb - 1) / (eb + 1) ≠ 0) :
    1 - 1 / (1 + (eb - 1) / (eb + 1)) = (1 - 1 / eb) / 2 := by
  grind

end ASoluteInADielectricContinuum
